import Mathlib

/-!
# Surface diffusion with reversible traps: mobile probability and apparent activation energy

Dilute, independent adsorbates diffuse on a terrace and are held immobile in reversible, far from full traps. A mobile adsorbate is captured at the constant rate kc, a trapped one released at the constant rate kr. Kk = kc/kr is the equilibrium ratio of trapped to mobile adsorbates, and kap = kc + kr. An adsorbate is mobile with probability p0 at time zero and pm at time tau.

For the temperature dependence, bt = 1/(k_B T), and x ≪ 1 is the fraction of sites that are traps. Trapping lowers the energy by Ub and the entropy by Sb·k_B, so the trapped-to-mobile ratio is Kb = x·exp(bt·Ub − Sb). The terrace diffusion coefficient is D = D₀·exp(−bt·Ea), with activation energy Ea and constant D₀. The long-time coefficient is D/(1 + Kb); Ea, Ub and Sb do not depend on temperature.
-/

open Real

namespace SurfaceDiffusionWithReversibleTrapsMobile

/-- The probability of being mobile, written as an exponential approach to 1/(1 + Kk) at the rate kap, satisfies the rate equation for first-order capture and release. -/
theorem mobile_probability_satisfies_rate_equation (kc kr tau p0 Kk kap pm : ℝ) (hkc : 0 < kc) (hkr : 0 < kr) (htau : 0 < tau)
    (hp0 : 0 < p0) (eKk : Kk = kc / kr) (ekap : kap = kc + kr)
    (epm : pm = 1 / (1 + Kk) + (p0 - 1 / (1 + Kk)) * exp ((-kap) * tau)) :
    deriv (fun tau ↦ 1 / (1 + kc / kr) + (p0 - 1 / (1 + kc / kr)) * exp ((-(kc + kr)) * tau)) tau = (-kc) * pm + kr * (1 - pm) := by
  subst epm ekap eKk
  have hder : HasDerivAt (fun tau ↦ 1 / (1 + kc / kr) + (p0 - 1 / (1 + kc / kr)) * exp ((-(kc + kr)) * tau)) _ tau :=
    (((hasDerivAt_id' _).const_mul (-(kc + kr))).exp.const_mul (p0 - 1 / (1 + kc / kr))).const_add (1 / (1 + kc / kr))
  rw [hder.deriv]
  field_simp
  ring

/-- The apparent activation energy, the negative derivative of the logarithm of the long-time diffusion coefficient (in units of D₀) with respect to bt, equals the terrace activation energy plus the binding energy Ub times the trapped fraction Kb/(1 + Kb). -/
theorem apparent_activation_energy_eq_terrace_plus_weighted_binding (bt Ea Ub Sb x Kb : ℝ) (hbt : 0 < bt) (hEa : 0 < Ea) (hUb : 0 < Ub) (hSb : 0 < Sb)
    (hx : 0 < x) (eKb : Kb = x * exp (bt * Ub - Sb)) :
    -deriv (fun bt ↦ log (exp ((-bt) * Ea) / (1 + x * exp (bt * Ub - Sb)))) bt = Ea + Ub * Kb / (1 + Kb) := by
  subst eKb
  have hder : HasDerivAt (fun bt ↦ log (exp ((-bt) * Ea) / (1 + x * exp (bt * Ub - Sb)))) _ bt :=
    (((hasDerivAt_id' _).fun_neg.mul_const Ea).exp.fun_div (((((hasDerivAt_id' _).mul_const Ub).sub_const Sb).exp.const_mul x).const_add 1) (by positivity)).log (by positivity)
  rw [hder.deriv]
  field_simp
  ring

end SurfaceDiffusionWithReversibleTrapsMobile
